# Electronic energy gradient of self-consistent-charge tight binding at fixed occupations

Along a differentiable path of symmetric $H^0,S,G$ and orthonormal orbitals $C$, at a point where the orbitals are self-consistent, the electronic energy has the derivative

$$E'=\mathrm{tr}(PH^{0\prime})+\mathrm{tr}(P\,\sigma(S',V))-\mathrm{tr}(CfeC^TS')+\tfrac12\Delta q^TG'\Delta q .$$

The orbital derivative $C'$ does not appear. In this finite-basis model with fixed occupations, the electronic force thus needs no orbital response.

## Energy and potentials

$H^0$ is the charge-independent part of the Hamiltonian matrix and $S$ the overlap matrix of the basis functions. The columns of $C$ are the orbital coefficients, orthonormal in the sense $C^TSC=1$. The diagonal matrices $f$ and $e$ hold occupations and orbital energies, and $P=CfC^T$. Basis function $\mu$ sits on atom $A(\mu)$. With fixed reference populations $q^0$,

$$q_a(P,S)=\sum_{A(\mu)=a}(PS)_{\mu\mu},\quad \Delta q=q-q^0,\quad V=G\Delta q,$$
$$E=\mathrm{tr}(PH^0)+\tfrac12\Delta q^TG\Delta q .$$

The matrix $G$ represents the effective Coulomb interaction between charge fluctuations, on-site and between atoms. The Hamiltonian is $H=H^0+\sigma(S,V)$, where $\sigma(S,V)_{\mu\nu}=S_{\mu\nu}(V_{A(\mu)}+V_{A(\nu)})/2$.

## What is assumed

`energy_gradient` states the formula as a `HasDerivAt` at `t`. `EntryDeriv` means entrywise differentiability, `site` is $A(\mu)$, and `shift` is $\sigma$. `C` may be rectangular: unoccupied orbitals can be left out.

Symmetry of $S$ and $C^TSC=1$ hold along the whole path; $HC=SCe$ and the symmetry of $H^0$ and $G$ are needed only at `t`. The existence of self-consistent orbitals and their differentiability are assumed. Matrices are real, and the repulsive pair energy and changes of occupation are left out.

## Derivation

The product rule gives $P'=C'fC^T+CfC'^T$ and $\Delta q'=q(P',S)+q(P,S')$. Since $G$ is symmetric,

$$E'=\mathrm{tr}(P'H^0)+\mathrm{tr}(PH^{0\prime})+V\cdot\Delta q'+\tfrac12\Delta q^TG'\Delta q .$$

For symmetric $P,S$, exchanging $\mu$ and $\nu$ and averaging gives

$$V\cdot q(P,S)=\sum_{\mu\nu}V_{A(\mu)}P_{\mu\nu}S_{\nu\mu}=\mathrm{tr}(P\,\sigma(S,V)).$$

Applied to $(P',S)$, this completes $\mathrm{tr}(P'H^0)$ to $\mathrm{tr}(P'H)$; applied to $(P,S')$, it gives the second term of the result. By symmetry of $H$ and the eigenvalue equation,

$$\mathrm{tr}(P'H)=2\sum_i f_i(C'^THC)_{ii}=2\sum_i f_ie_i(C'^TSC)_{ii}.$$

The diagonal of the differentiated orthonormality condition is $2(C'^TSC)_{ii}+(C^TS'C)_{ii}=0$. Hence

$$\mathrm{tr}(P'H)=-\sum_i f_ie_i(C^TS'C)_{ii}=-\mathrm{tr}(CfeC^TS').$$

## The Lean file

```lean
import Mathlib

open Matrix

namespace TightBindingGradient

noncomputable section

variable {n k A : Type*} [Fintype n] [Fintype k] [Fintype A] [DecidableEq k] [DecidableEq A]

/-- The matrix path `M` has the entrywise derivative `M'` at `t`. -/
def EntryDeriv {m l : Type*} (M : ℝ → Matrix m l ℝ) (M' : Matrix m l ℝ) (t : ℝ) : Prop :=
  ∀ i j, HasDerivAt (fun x => M x i j) (M' i j) t

/-- Density matrix `C f Cᵀ` of orbitals `C` with occupations `f`. -/
def density (C : Matrix n k ℝ) (f : k → ℝ) : Matrix n n ℝ := C * diagonal f * Cᵀ

/-- First-order change of the density matrix when the orbitals change by `C'`. -/
def densityResponse (C C' : Matrix n k ℝ) (f : k → ℝ) : Matrix n n ℝ :=
  C' * diagonal f * Cᵀ + C * diagonal f * C'ᵀ

/-- Mulliken population of atom `a`: the diagonal of `P S` summed over its basis functions. -/
def population (site : n → A) (P S : Matrix n n ℝ) (a : A) : ℝ :=
  ∑ μ, if site μ = a then (P * S) μ μ else 0

/-- Mulliken populations minus the reference populations `q0`. -/
def excess (site : n → A) (q0 : A → ℝ) (f : k → ℝ) (S : Matrix n n ℝ) (C : Matrix n k ℝ) :
    A → ℝ := fun a => population site (density C f) S a - q0 a

/-- Atomic potentials `V = G dq`. -/
def potential (site : n → A) (q0 : A → ℝ) (f : k → ℝ) (S : Matrix n n ℝ) (G : Matrix A A ℝ)
    (C : Matrix n k ℝ) : A → ℝ := G *ᵥ excess site q0 f S C

/-- Matrix with entries `S_mn (V_A + V_B) / 2`, where `m` sits on atom `A` and `n` on `B`. -/
def shift (site : n → A) (S : Matrix n n ℝ) (V : A → ℝ) : Matrix n n ℝ :=
  Matrix.of fun μ ν => S μ ν * (V (site μ) + V (site ν)) / 2

/-- Self-consistent-charge Hamiltonian. -/
def hamiltonian (site : n → A) (q0 : A → ℝ) (f : k → ℝ) (H0 S : Matrix n n ℝ)
    (G : Matrix A A ℝ) (C : Matrix n k ℝ) : Matrix n n ℝ :=
  H0 + shift site S (potential site q0 f S G C)

/-- Electronic energy `tr(P H0) + dqᵀ G dq / 2`. -/
def energy (site : n → A) (q0 : A → ℝ) (f : k → ℝ) (H0 S : Matrix n n ℝ)
    (G : Matrix A A ℝ) (C : Matrix n k ℝ) : ℝ :=
  trace (density C f * H0) + (excess site q0 f S C ⬝ᵥ G *ᵥ excess site q0 f S C) / 2

/-- Product rule for matrix paths. -/
theorem EntryDeriv.mul {m l p : Type*} [Fintype l] {M : ℝ → Matrix m l ℝ}
    {N : ℝ → Matrix l p ℝ} {M' : Matrix m l ℝ} {N' : Matrix l p ℝ} {t : ℝ}
    (hM : EntryDeriv M M' t) (hN : EntryDeriv N N' t) :
    EntryDeriv (fun x => M x * N x) (M' * N t + M t * N') t := by
  intro i j
  have h : HasDerivAt (fun x => ∑ r, M x i r * N x r j)
      (∑ r, (M' i r * N t r j + M t i r * N' r j)) t :=
    HasDerivAt.fun_sum fun r _ => (hM i r).fun_mul (hN r j)
  simpa only [Matrix.mul_apply, Matrix.add_apply, Finset.sum_add_distrib] using h

/-- A trace with an orbital-built matrix is an occupation-weighted sum over orbitals. -/
theorem trace_orbitals (C D : Matrix n k ℝ) (f : k → ℝ) (M : Matrix n n ℝ) :
    trace (C * diagonal f * Dᵀ * M) = ∑ i, f i * (Dᵀ * M * C) i i := by
  rw [Matrix.mul_assoc, Matrix.mul_assoc, Matrix.trace_mul_comm, Matrix.mul_assoc]
  simp only [Matrix.trace, Matrix.diag_apply, Matrix.diagonal_mul]

/-- The energy of Mulliken populations in atomic potentials is the trace of the density
matrix with the shift matrix. -/
theorem population_coupling (site : n → A) {P S : Matrix n n ℝ} (hP : Pᵀ = P) (hS : Sᵀ = S)
    (V : A → ℝ) : V ⬝ᵥ population site P S = trace (P * shift site S V) := by
  have h1 : V ⬝ᵥ population site P S = ∑ μ, ∑ ν, V (site μ) * (P μ ν * S ν μ) := by
    simp only [dotProduct, population, Finset.mul_sum]
    rw [Finset.sum_comm]
    simp [Matrix.mul_apply, Finset.mul_sum]
  -- exchanging the two basis functions moves the potential to the other atom
  have h2 : ∑ μ, ∑ ν, V (site μ) * (P μ ν * S ν μ)
      = ∑ μ, ∑ ν, V (site ν) * (P μ ν * S ν μ) := by
    rw [Finset.sum_comm]
    refine Finset.sum_congr rfl fun μ _ => Finset.sum_congr rfl fun ν _ => ?_
    have a : P ν μ = P μ ν := congrFun (congrFun hP μ) ν
    have b : S μ ν = S ν μ := congrFun (congrFun hS ν) μ
    rw [a, b]
  have h3 : trace (P * shift site S V) = (∑ μ, ∑ ν, V (site μ) * (P μ ν * S ν μ)
      + ∑ μ, ∑ ν, V (site ν) * (P μ ν * S ν μ)) / 2 := by
    simp only [Matrix.trace, Matrix.diag_apply, Matrix.mul_apply, shift, Matrix.of_apply,
      ← Finset.sum_add_distrib, Finset.sum_div]
    refine Finset.sum_congr rfl fun μ _ => Finset.sum_congr rfl fun ν _ => ?_
    ring
  rw [h3, ← h2, h1]
  ring

/-- For orbitals that solve `H C = S C e` and stay orthonormal to first order, the density
response contributes `-tr(C f e Cᵀ S')`. -/
theorem pulay_term {H S S' : Matrix n n ℝ} {C C' : Matrix n k ℝ} (f : k → ℝ) {e : k → ℝ}
    (hH : Hᵀ = H) (hS : Sᵀ = S) (heig : H * C = S * C * diagonal e)
    (hnorm : C'ᵀ * S * C + Cᵀ * S' * C + Cᵀ * S * C' = 0) :
    trace (densityResponse C C' f * H) = -trace (density C (fun i => f i * e i) * S') := by
  have swap : ∀ M : Matrix n n ℝ, Mᵀ = M → ∀ i, (Cᵀ * M * C') i i = (C'ᵀ * M * C) i i := by
    intro M hM i
    have h : Cᵀ * M * C' = (C'ᵀ * M * C)ᵀ := by
      simp only [Matrix.transpose_mul, Matrix.transpose_transpose, hM, Matrix.mul_assoc]
    rw [h, Matrix.transpose_apply]
  have hX : ∀ i, (C'ᵀ * H * C) i i = (C'ᵀ * S * C) i i * e i := by
    intro i
    rw [Matrix.mul_assoc, heig, ← Matrix.mul_assoc, ← Matrix.mul_assoc, Matrix.mul_diagonal]
  rw [densityResponse, density, Matrix.add_mul, Matrix.trace_add, trace_orbitals,
    trace_orbitals, trace_orbitals, ← Finset.sum_add_distrib, ← Finset.sum_neg_distrib]
  refine Finset.sum_congr rfl fun i _ => ?_
  have hd : (C'ᵀ * S * C) i i + (Cᵀ * S' * C) i i + (Cᵀ * S * C') i i = 0 :=
    congrFun (congrFun hnorm i) i
  rw [swap S hS] at hd
  rw [swap H hH, hX]
  linear_combination (f i * e i) * hd

omit [Fintype A] in
/-- Derivative of a Mulliken population along a path of density and overlap matrices. -/
theorem population_deriv (site : n → A) {P S : ℝ → Matrix n n ℝ} {P' S' : Matrix n n ℝ}
    {t : ℝ} (hP : EntryDeriv P P' t) (hS : EntryDeriv S S' t) (a : A) :
    HasDerivAt (fun x => population site (P x) (S x) a)
      (population site P' (S t) a + population site (P t) S' a) t := by
  have h : HasDerivAt (fun x => ∑ μ, if site μ = a then (P x * S x) μ μ else 0)
      (∑ μ, if site μ = a then (P' * S t + P t * S') μ μ else 0) t := by
    refine HasDerivAt.fun_sum fun μ _ => ?_
    by_cases hμ : site μ = a
    · simp only [if_pos hμ]
      exact hP.mul hS μ μ
    · simp only [if_neg hμ]
      exact hasDerivAt_const _ _
  refine h.congr_deriv ?_
  simp only [population, ← Finset.sum_add_distrib]
  refine Finset.sum_congr rfl fun μ _ => ?_
  split_ifs <;> simp

omit [DecidableEq A] in
/-- Derivative of the quadratic form `qᵀ G q` for symmetric `G`. -/
theorem charge_energy_deriv {q : ℝ → A → ℝ} {q' : A → ℝ} {G : ℝ → Matrix A A ℝ}
    {G' : Matrix A A ℝ} {t : ℝ} (hq : ∀ a, HasDerivAt (fun x => q x a) (q' a) t)
    (hG : EntryDeriv G G' t) (hGs : (G t)ᵀ = G t) :
    HasDerivAt (fun x => q x ⬝ᵥ G x *ᵥ q x)
      (2 * ((G t *ᵥ q t) ⬝ᵥ q') + q t ⬝ᵥ G' *ᵥ q t) t := by
  have h : HasDerivAt (fun x => ∑ a, q x a * ∑ b, G x a b * q x b)
      (∑ a, (q' a * (∑ b, G t a b * q t b)
        + q t a * ∑ b, (G' a b * q t b + G t a b * q' b))) t :=
    HasDerivAt.fun_sum fun a _ => (hq a).fun_mul
      (HasDerivAt.fun_sum fun b _ => (hG a b).fun_mul (hq b))
  have hs : q t ⬝ᵥ G t *ᵥ q' = (G t *ᵥ q t) ⬝ᵥ q' := by
    rw [Matrix.dotProduct_mulVec, ← Matrix.mulVec_transpose, hGs]
  refine h.congr_deriv ?_
  trans q' ⬝ᵥ (G t *ᵥ q t) + (q t ⬝ᵥ G' *ᵥ q t + q t ⬝ᵥ G t *ᵥ q')
  · simp only [dotProduct, Matrix.mulVec, Finset.sum_add_distrib, mul_add]
  · rw [hs, dotProduct_comm q']
    ring

/-- Energy gradient of self-consistent-charge tight binding at fixed occupations: it contains
the derivatives of `H0`, `S` and `G`, but not that of the orbitals. -/
theorem energy_gradient (site : n → A) (q0 : A → ℝ) (f e : k → ℝ) {t : ℝ}
    {H0 S : ℝ → Matrix n n ℝ} {G : ℝ → Matrix A A ℝ} {C : ℝ → Matrix n k ℝ}
    {H0' S' : Matrix n n ℝ} {G' : Matrix A A ℝ} {C' : Matrix n k ℝ}
    (hH : EntryDeriv H0 H0' t) (hS : EntryDeriv S S' t) (hG : EntryDeriv G G' t)
    (hC : EntryDeriv C C' t) (hHs : (H0 t)ᵀ = H0 t) (hSs : ∀ x, (S x)ᵀ = S x)
    (hGs : (G t)ᵀ = G t) (hn : ∀ x, (C x)ᵀ * S x * C x = 1)
    (heig : hamiltonian site q0 f (H0 t) (S t) (G t) (C t) * C t = S t * C t * diagonal e) :
    HasDerivAt (fun x => energy site q0 f (H0 x) (S x) (G x) (C x))
      (trace (density (C t) f * H0')
        + trace (density (C t) f * shift site S' (potential site q0 f (S t) (G t) (C t)))
        - trace (density (C t) (fun i => f i * e i) * S')
        + (excess site q0 f (S t) (C t) ⬝ᵥ G' *ᵥ excess site q0 f (S t) (C t)) / 2) t := by
  have hCT : EntryDeriv (fun x => (C x)ᵀ) C'ᵀ t := fun i j => hC j i
  have hf : EntryDeriv (fun _ => diagonal f) 0 t := fun _ _ => hasDerivAt_const _ _
  have hP : EntryDeriv (fun x => density (C x) f) (densityResponse (C t) C' f) t := by
    simpa only [density, densityResponse, Matrix.mul_zero, add_zero] using (hC.mul hf).mul hCT
  have hS's : S'ᵀ = S' := by
    ext i j
    have h : HasDerivAt (fun x => S x j i) (S' j i) t := hS j i
    have hfun : (fun x => S x j i) = fun x => S x i j :=
      funext fun x => congrFun (congrFun (hSs x) i) j
    rw [hfun] at h
    exact h.unique (hS i j)
  -- differentiate the orthonormality condition
  have hnorm : C'ᵀ * S t * C t + (C t)ᵀ * S' * C t + (C t)ᵀ * S t * C' = 0 := by
    have hN : EntryDeriv (fun x => (C x)ᵀ * S x * C x)
        ((C'ᵀ * S t + (C t)ᵀ * S') * C t + (C t)ᵀ * S t * C') t := (hCT.mul hS).mul hC
    simp only [hn] at hN
    rw [Matrix.add_mul] at hN
    ext i j
    exact (hN i j).unique (hasDerivAt_const t _)
  have hPs : (density (C t) f)ᵀ = density (C t) f := by
    simp only [density, Matrix.transpose_mul, Matrix.transpose_transpose,
      Matrix.diagonal_transpose, Matrix.mul_assoc]
  have hP's : (densityResponse (C t) C' f)ᵀ = densityResponse (C t) C' f := by
    simp only [densityResponse, Matrix.transpose_add, Matrix.transpose_mul,
      Matrix.transpose_transpose, Matrix.diagonal_transpose, Matrix.mul_assoc]
    exact add_comm _ _
  have hHam : (hamiltonian site q0 f (H0 t) (S t) (G t) (C t))ᵀ
      = hamiltonian site q0 f (H0 t) (S t) (G t) (C t) := by
    rw [hamiltonian, Matrix.transpose_add, hHs]
    congr 1
    ext i j
    have h : S t j i = S t i j := congrFun (congrFun (hSs t) i) j
    simp only [Matrix.transpose_apply, shift, Matrix.of_apply, h]
    ring
  have hq : ∀ a, HasDerivAt (fun x => excess site q0 f (S x) (C x) a)
      ((population site (densityResponse (C t) C' f) (S t)
        + population site (density (C t) f) S') a) t :=
    fun a => (population_deriv site hP hS a).sub_const (q0 a)
  have hE : HasDerivAt (fun x => energy site q0 f (H0 x) (S x) (G x) (C x))
      (trace (densityResponse (C t) C' f * H0 t + density (C t) f * H0')
        + (2 * (potential site q0 f (S t) (G t) (C t) ⬝ᵥ
            (population site (densityResponse (C t) C' f) (S t)
              + population site (density (C t) f) S'))
          + excess site q0 f (S t) (C t) ⬝ᵥ G' *ᵥ excess site q0 f (S t) (C t)) / 2) t :=
    HasDerivAt.fun_add (HasDerivAt.fun_sum fun i _ => hP.mul hH i i)
      ((charge_energy_deriv hq hG hGs).div_const 2)
  refine hE.congr_deriv ?_
  -- the charge response completes `H0` to the full Hamiltonian
  have hp := pulay_term f hHam (hSs t) heig hnorm
  rw [hamiltonian, Matrix.mul_add, Matrix.trace_add] at hp
  rw [dotProduct_add, population_coupling site hP's (hSs t),
    population_coupling site hPs hS's, Matrix.trace_add]
  linear_combination hp

/-- At fixed `H0`, `S` and `G`, the energy is stationary at self-consistent orbitals under
every differentiable orthonormal variation of the orbitals. -/
theorem energy_stationary (site : n → A) (q0 : A → ℝ) (f e : k → ℝ) {t : ℝ}
    {H0 S : Matrix n n ℝ} {G : Matrix A A ℝ} {C : ℝ → Matrix n k ℝ} {C' : Matrix n k ℝ}
    (hC : EntryDeriv C C' t) (hHs : H0ᵀ = H0) (hSs : Sᵀ = S) (hGs : Gᵀ = G)
    (hn : ∀ x, (C x)ᵀ * S * C x = 1)
    (heig : hamiltonian site q0 f H0 S G (C t) * C t = S * C t * diagonal e) :
    HasDerivAt (fun x => energy site q0 f H0 S G (C x)) 0 t := by
  have hs : ∀ V : A → ℝ, shift site (0 : Matrix n n ℝ) V = 0 := by
    intro V
    ext i j
    simp [shift]
  have h := energy_gradient site q0 f e (H0 := fun _ => H0) (S := fun _ => S)
    (G := fun _ => G) (H0' := 0) (S' := 0) (G' := 0)
    (fun _ _ => hasDerivAt_const _ _) (fun _ _ => hasDerivAt_const _ _)
    (fun _ _ => hasDerivAt_const _ _) hC hHs (fun _ => hSs) hGs hn heig
  exact h.congr_deriv (by simp [hs])

/-- At self-consistent orthonormal orbitals, the energy is the occupation-weighted sum of orbital
energies minus half the interaction of the potentials with the sum of actual and reference
populations. -/
theorem energy_eq_orbital_sum (site : n → A) (q0 : A → ℝ) (f e : k → ℝ)
    {H0 S : Matrix n n ℝ} {G : Matrix A A ℝ} {C : Matrix n k ℝ} (hSs : Sᵀ = S)
    (hn : Cᵀ * S * C = 1)
    (heig : hamiltonian site q0 f H0 S G C * C = S * C * diagonal e) :
    energy site q0 f H0 S G C = ∑ i, f i * e i
      - (potential site q0 f S G C ⬝ᵥ (population site (density C f) S + q0)) / 2 := by
  have hPs : (density C f)ᵀ = density C f := by
    simp only [density, Matrix.transpose_mul, Matrix.transpose_transpose,
      Matrix.diagonal_transpose, Matrix.mul_assoc]
  have hb : trace (density C f * hamiltonian site q0 f H0 S G C) = ∑ i, f i * e i := by
    rw [density, trace_orbitals, Matrix.mul_assoc, heig, ← Matrix.mul_assoc,
      ← Matrix.mul_assoc, hn, Matrix.one_mul]
    simp only [Matrix.diagonal_apply_eq]
  rw [hamiltonian, Matrix.mul_add, Matrix.trace_add,
    ← population_coupling site hPs hSs] at hb
  have hd : excess site q0 f S C ⬝ᵥ G *ᵥ excess site q0 f S C
      = potential site q0 f S G C ⬝ᵥ population site (density C f) S
        - potential site q0 f S G C ⬝ᵥ q0 := by
    rw [← dotProduct_sub, dotProduct_comm]
    rfl
  rw [energy, hd, dotProduct_add]
  linear_combination hb

/-- Symmetric two-site matrix with diagonal `a` and off-diagonal `b`. -/
def pair (a b : ℝ) : Matrix (Fin 2) (Fin 2) ℝ := !![a, b; b, a]

/-- The same coefficient `c` on both sites, for a single orbital. -/
def bonding (c : ℝ) : Matrix (Fin 2) (Fin 1) ℝ := Matrix.of fun _ _ => c

/-- A dimer with one doubly occupied orbital, reference populations one half and `x`-dependent `H0`,
`S`, `G` meets the hypotheses of the gradient theorem at `x = 0`. -/
theorem energy_gradient_witness :
    EntryDeriv (fun x => pair (-1) (-1 / 2 * Real.exp (-2 * x))) (pair 0 1) 0 ∧
    EntryDeriv (fun x => pair 1 (25 / 18 * Real.exp (-2 * x) - 1)) (pair 0 (-25 / 9)) 0 ∧
    EntryDeriv (fun x => pair 1 (1 / 2 * Real.exp (-2 * x))) (pair 0 (-1)) 0 ∧
    EntryDeriv (fun x => bonding (3 / 5 * Real.exp x)) (bonding (3 / 5)) 0 ∧
    (∀ a b, (pair a b)ᵀ = pair a b) ∧
    (∀ x, (bonding (3 / 5 * Real.exp x))ᵀ * pair 1 (25 / 18 * Real.exp (-2 * x) - 1)
      * bonding (3 / 5 * Real.exp x) = 1) ∧
    hamiltonian (id : Fin 2 → Fin 2) (fun _ => 1 / 2) (fun _ => 2)
        (pair (-1) (-1 / 2 * Real.exp (-2 * 0))) (pair 1 (25 / 18 * Real.exp (-2 * 0) - 1))
        (pair 1 (1 / 2 * Real.exp (-2 * 0))) (bonding (3 / 5 * Real.exp 0))
        * bonding (3 / 5 * Real.exp 0)
      = pair 1 (25 / 18 * Real.exp (-2 * 0) - 1) * bonding (3 / 5 * Real.exp 0)
        * diagonal (fun _ : Fin 1 => (-33 / 100 : ℝ)) := by
  have p00 : ∀ a b, pair a b 0 0 = a := fun _ _ => rfl
  have p01 : ∀ a b, pair a b 0 1 = b := fun _ _ => rfl
  have p10 : ∀ a b, pair a b 1 0 = b := fun _ _ => rfl
  have p11 : ∀ a b, pair a b 1 1 = a := fun _ _ => rfl
  have hb : ∀ c i j, bonding c i j = c := fun _ _ _ => rfl
  have hu : HasDerivAt (fun x : ℝ => Real.exp (-2 * x)) (-2) 0 :=
    (((hasDerivAt_id' (0 : ℝ)).const_mul (-2)).exp).congr_deriv (by simp)
  have hpair : ∀ (a : ℝ) (b : ℝ → ℝ) (b' : ℝ), HasDerivAt b b' 0 →
      EntryDeriv (fun x => pair a (b x)) (pair 0 b') 0 := by
    intro a b b' h i j
    fin_cases i <;> fin_cases j
    exacts [hasDerivAt_const _ _, h, h, hasDerivAt_const _ _]
  refine ⟨hpair _ _ _ ((hu.const_mul (-1 / 2)).congr_deriv (by norm_num)),
    hpair _ _ _ (((hu.const_mul (25 / 18)).sub_const 1).congr_deriv (by norm_num)),
    hpair _ _ _ ((hu.const_mul (1 / 2)).congr_deriv (by norm_num)),
    fun _ _ => ((Real.hasDerivAt_exp 0).const_mul (3 / 5)).congr_deriv (by simp [hb]),
    ?_, ?_, ?_⟩
  · intro a b
    ext i j
    fin_cases i <;> fin_cases j <;> rfl
  · intro x
    have h : Real.exp (-2 * x) * (Real.exp x * Real.exp x) = 1 := by
      rw [← Real.exp_add, ← Real.exp_add, show -2 * x + (x + x) = 0 by ring, Real.exp_zero]
    ext i j
    rw [Subsingleton.elim i 0, Subsingleton.elim j 0]
    simp only [Matrix.mul_apply, Fin.sum_univ_two, Matrix.transpose_apply, hb, p00, p01, p10,
      p11, Matrix.one_apply_eq]
    linear_combination h
  · rw [mul_zero, Real.exp_zero]
    have hP : ∀ i j, density (bonding (3 / 5 * 1)) (fun _ => 2) i j = 18 / 25 := by
      intro i j
      rw [density, Matrix.mul_apply]
      simp only [Matrix.mul_diagonal, Matrix.transpose_apply, hb, Finset.univ_unique,
        Finset.sum_singleton]
      norm_num
    -- each atom carries an excess population of one half
    have hq : ∀ a, excess (id : Fin 2 → Fin 2) (fun _ => 1 / 2) (fun _ => 2)
        (pair 1 (25 / 18 * 1 - 1)) (bonding (3 / 5 * 1)) a = 1 / 2 := by
      rw [Fin.forall_fin_two]
      constructor <;>
        simp only [excess, population, Matrix.mul_apply, Fin.sum_univ_two, hP, p00, p01, p10,
          p11, id_eq] <;> norm_num
    have hV : ∀ a, potential (id : Fin 2 → Fin 2) (fun _ => 1 / 2) (fun _ => 2)
        (pair 1 (25 / 18 * 1 - 1)) (pair 1 (1 / 2 * 1)) (bonding (3 / 5 * 1)) a = 3 / 4 := by
      rw [Fin.forall_fin_two]
      constructor <;>
        simp only [potential, Matrix.mulVec, dotProduct, Fin.sum_univ_two, hq, p00, p01, p10,
          p11] <;> norm_num
    ext i j
    rw [Matrix.mul_diagonal]
    revert i
    rw [Fin.forall_fin_two]
    constructor <;>
      simp only [hamiltonian, shift, Matrix.mul_apply, Matrix.add_apply, Matrix.of_apply,
        Fin.sum_univ_two, hV, hb, p00, p01, p10, p11] <;> norm_num

end

end TightBindingGradient
```

```lean
#print axioms TightBindingGradient.energy_gradient
-- 'TightBindingGradient.energy_gradient' depends on axioms: [propext, Classical.choice, Quot.sound]
#print axioms TightBindingGradient.energy_stationary
-- 'TightBindingGradient.energy_stationary' depends on axioms: [propext, Classical.choice, Quot.sound]
#print axioms TightBindingGradient.energy_eq_orbital_sum
-- 'TightBindingGradient.energy_eq_orbital_sum' depends on axioms: [propext, Classical.choice, Quot.sound]
```

## How the proof follows the derivation

`EntryDeriv.mul` is the matrix product rule; `population_deriv` applies it to the populations, and `charge_energy_deriv` differentiates the quadratic form with the scalar product rule. `population_coupling` exchanges the basis indices with `Finset.sum_comm`. `trace_orbitals` turns traces into orbital sums, from which `pulay_term` obtains the overlap term.

In `energy_gradient`, uniqueness of derivatives yields both the symmetry of $S'$ and the differentiated orthonormality. The product rule then gives `hE`, and `linear_combination hp` replaces the orbital response by the overlap term.

Setting $H^{0\prime}=S'=G'=0$ gives `energy_stationary`: the energy is stationary under orthonormal orbital variations at fixed matrices. `energy_eq_orbital_sum` uses $C^THC=e$ to prove

$$E=\sum_i f_ie_i-\tfrac12V\cdot(q+q^0).$$

`energy_gradient_witness` checks the gradient theorem's hypotheses for an artificial dimer with one doubly occupied orbital. It does not model a real molecule: the reference is half an electron per atom, and the off-diagonal overlap tends to $-1$ at large $x$ instead of vanishing. At $x=0$ each atom has $\Delta q_a=1/2$ and $V_a=3/4$, and the orbital energy is $-33/100$.
